import Mathlib

/-!
# Spin-orbit shifts of the electric-dipole lines from shell l to shell l + 1

An electron jumps by an electric-dipole transition from a shell with orbital quantum number u > 0 to one with u + 1. The spin-orbit energy is x l·s in the first shell and y l·s in the second, with angular momenta in units of ħ and constants x, y > 0. Three lines connect the levels j of the first shell to the levels j′ of the second. Their relative line strengths are w1 for u − 1/2 → u + 1/2, w2 for u + 1/2 → u + 1/2, and w3 for u + 1/2 → u + 3/2. The values of these weights in terms of u are premises. The spin-orbit shift of a line is the electron's spin-orbit energy after the jump minus that before it.
-/

open Real

namespace SpinOrbitShiftsOfTheElectric

/-- The relative strengths of the three lines add up to 1. -/
theorem line_weights_sum_to_one (u w1 w2 w3 : ℝ) (hu : 0 < u) (ew1 : w1 = u / (2 * u + 1))
    (ew2 : w2 = 1 / ((2 * u + 1) * (2 * u + 3))) (ew3 : w3 = (u + 2) / (2 * u + 3)) :
    w1 + w2 + w3 = 1 := by
  subst ew3 ew2 ew1
  field_simp
  ring

/-- The mean of the spin-orbit shifts of the three lines, weighted by their relative strengths, is zero. -/
theorem weighted_mean_spin_orbit_shift_eq_zero (u x y w1 w2 w3 : ℝ) (hu : 0 < u) (hx : 0 < x) (hy : 0 < y) (ew1 : w1 = u / (2 * u + 1))
    (ew2 : w2 = 1 / ((2 * u + 1) * (2 * u + 3))) (ew3 : w3 = (u + 2) / (2 * u + 3)) :
    w1 * ((-y) * (u + 2) / 2 + x * (u + 1) / 2) + w2 * ((-y) * (u + 2) / 2 - x * u / 2) + w3 * (y * (u + 1) / 2 - x * u / 2) = 0 := by
  subst ew3 ew2 ew1
  field_simp
  ring

/-- With a = u(u + 1) and b = (u + 1)(u + 2), the strength-weighted mean square of the three spin-orbit shifts is [a x² + b y² − (a + b − 2) x y]/4. -/
theorem weighted_mean_square_spin_orbit_shift (u x y w1 w2 w3 : ℝ) (hu : 0 < u) (hx : 0 < x) (hy : 0 < y) (ew1 : w1 = u / (2 * u + 1))
    (ew2 : w2 = 1 / ((2 * u + 1) * (2 * u + 3))) (ew3 : w3 = (u + 2) / (2 * u + 3)) :
    w1 * ((-y) * (u + 2) / 2 + x * (u + 1) / 2) ^ 2 + w2 * ((-y) * (u + 2) / 2 - x * u / 2) ^ 2 + w3 * (y * (u + 1) / 2 - x * u / 2) ^ 2 = (u * (u + 1) * x ^ 2 + (u + 1) * (u + 2) * y ^ 2 - (u * (u + 1) + (u + 1) * (u + 2) - 2) * x * y) / 4 := by
  subst ew3 ew2 ew1
  field_simp
  ring

end SpinOrbitShiftsOfTheElectric
